import Mathlib

/-!
# Random and separated bonding in silicon nitride films

A hydrogen-free film SiNₓ has four single bonds on each silicon atom and three on each nitrogen atom, with no dangling bonds and no N–N bonds. The symbol p is the fraction of silicon bond ends attached to nitrogen, p = 3x/4, where x is the number of nitrogen atoms per silicon atom.

Two arrangements are considered. In the random film, taken in the limit of large size, the bond ends are matched at random, and the number of nitrogen neighbours of a silicon atom has mean 4p and variance 4p(1 − p). In the separated film, a fraction p of the silicon atoms has four nitrogen neighbours and the rest have none.

A Si–Si bond is called isolated if all six other bonds of its two atoms go to nitrogen. The random film has 2(1 − p)p⁶ such bonds per silicon atom.
-/

open Real

namespace RandomAndSeparatedBondingInSilicon

/-- The variance of the number of nitrogen neighbours of a silicon atom in the separated film is four times the random-film variance 4p(1 − p). -/
theorem separated_variance_eq_four_mul_random_variance (p : ℝ) (hp : 0 < p) :
    p * (4 - 4 * p) ^ 2 + (1 - p) * (4 * p) ^ 2 = 4 * (4 * p * (1 - p)) := by
  ring

/-- The derivative with respect to p of the number of isolated Si–Si bonds per silicon atom in the random film is 2p⁵(6 − 7p). -/
theorem deriv_isolated_bonds_per_silicon (p : ℝ) (hp : 0 < p) :
    deriv (fun p ↦ 2 * (1 - p) * p ^ 6) p = 2 * p ^ 5 * (6 - 7 * p) := by
  have hder : HasDerivAt (fun p ↦ 2 * (1 - p) * p ^ 6) _ p :=
    (((hasDerivAt_id' _).const_sub 1).const_mul 2).fun_mul ((hasDerivAt_id' _).fun_pow 6)
  rw [hder.deriv]
  ring

end RandomAndSeparatedBondingInSilicon
